import Mathlib

/-!
# Step response of a clock sink with a loaded side branch

In a linear lumped circuit, a unit voltage step drives node A (grounded capacitance C_A) through resistance R. A resistance r joins A to node B (grounded capacitance C_B). Both capacitors start discharged.

In the theorems, s is the Laplace variable, z1 = rC_B, and u and v are the slow and fast time constants τ₊ and τ₋, with u + v = RC_A + RC_B + z1 and uv = RC_A·z1. Kirchhoff's current law gives the transfer functions H_B = 1/((1 + su)(1 + sv)) and H_A = (1 + s·z1)H_B. For node voltage V_i, the remaining swing S_i = 1 − V_i has Laplace transform (1 − H_i)/s; its time integral is the Elmore delay T_i. The slow mode's weight at A is wsym = (u − z1)/(u − v), t is time, and x is a variable time constant τ.
-/

open Real

namespace StepResponseOfAClockSink

/-- For positive s, z1 and distinct positive time constants u and v, the transform (1 − H_A)/s at node A splits into the partial fractions 1/(s + 1/u) and 1/(s + 1/v), with weights wsym and 1 − wsym. -/
theorem sink_response_partial_fractions (s u v z1 wsym : ℝ) (hs : 0 < s) (hu : 0 < u) (hv : 0 < v) (hz1 : 0 < z1)
    (hne : u - v ≠ 0) (ewsym : wsym = (u - z1) / (u - v)) :
    wsym / (s + 1 / u) + (1 - wsym) / (s + 1 / v) = (1 - (1 + s * z1) / ((1 + s * u) * (1 + s * v))) / s := by
  subst ewsym
  field_simp
  ring

/-- For positive s and distinct positive time constants u and v, the transform (1 − H_B)/s at node B splits into the partial fractions 1/(s + 1/u) and 1/(s + 1/v), with weights u/(u − v) and −v/(u − v). -/
theorem side_load_response_partial_fractions (s u v : ℝ) (hs : 0 < s) (hu : 0 < u) (hv : 0 < v) (hne : u - v ≠ 0) :
    (u / (s + 1 / u) - v / (s + 1 / v)) / (u - v) = (1 - 1 / ((1 + s * u) * (1 + s * v))) / s := by
  field_simp
  ring

/-- At fixed time t > 0, the derivative of x·exp(−t/x) with respect to the time constant x > 0 is (1 + t/x)·exp(−t/x). -/
theorem deriv_of_scaled_decay_wrt_time_constant (x t : ℝ) (hx : 0 < x) (ht : 0 < t) :
    deriv (fun x ↦ x * exp ((-t) / x)) x = (1 + t / x) * exp ((-t) / x) := by
  have hder : HasDerivAt (fun x ↦ x * exp ((-t) / x)) _ x :=
    (hasDerivAt_id' _).fun_mul ((hasDerivAt_const _ (-t)).fun_div (hasDerivAt_id' _) (by positivity)).exp
  rw [hder.deriv]
  field_simp
  ring

/-- The mean of the distinct time constants u and v, with weights wsym and 1 − wsym, equals u + v − z1, which in the circuit is the Elmore delay T_A = RC_A + RC_B. -/
theorem weighted_mean_of_time_constants (u v z1 wsym : ℝ) (hu : 0 < u) (hv : 0 < v) (hz1 : 0 < z1) (hne : u - v ≠ 0)
    (ewsym : wsym = (u - z1) / (u - v)) :
    wsym * u + (1 - wsym) * v = u + v - z1 := by
  subst ewsym
  field_simp
  ring

end StepResponseOfAClockSink
